import Mathlib

/-!
# End temperatures of a Joule-heated phase-change line

A solid phase-change line of length L and constant cross-section area carries a constant current cur. Its electrical resistivity res and thermal conductivity kap are independent of temperature. The encapsulation removes the heat g·(T − T₀) per unit length and time, where T is the line temperature and T₀ that of the surroundings. All six parameters are positive. The coordinate x runs from the centre of the line, and contacts at x = ±L/2 are held at T₀. With Joule heating as the only source, the steady temperature profile is

T(x) = T₀ + cur²·res/(area·g) · (1 − cosh(m·x)/cosh(m·L/2)),

where m = √(g/(kap·area)) is the inverse thermal decay length. The theorems check this expression at the two contacts, with the temperature unit chosen so that T₀ = 1. The leading 1 and the right-hand side 1 in each theorem stand for T₀.
-/

open Real

namespace EndTemperaturesOfAJouleHeated

/-- At the contact x = L/2, the expression for the steady temperature profile equals the temperature of the surroundings, T₀ = 1. -/
theorem profile_eq_ambient_at_right_contact (L kap area g cur res : ℝ) (hL : 0 < L) (hkap : 0 < kap) (harea : 0 < area) (hg : 0 < g)
    (hcur : 0 < cur) (hres : 0 < res) :
    1 + cur ^ 2 * res / (area * g) * (1 - cosh (√(g / (kap * area)) * (L / 2)) / cosh (√(g / (kap * area)) * L / 2)) = 1 := by
  field_simp
  ring

/-- At the contact x = −L/2, the expression for the steady temperature profile equals the temperature of the surroundings, T₀ = 1. -/
theorem profile_eq_ambient_at_left_contact (L kap area g cur res : ℝ) (hL : 0 < L) (hkap : 0 < kap) (harea : 0 < area) (hg : 0 < g)
    (hcur : 0 < cur) (hres : 0 < res) :
    1 + cur ^ 2 * res / (area * g) * (1 - cosh (√(g / (kap * area)) * ((-L) / 2)) / cosh (√(g / (kap * area)) * L / 2)) = 1 := by
  simp only [Real.sinh_eq, Real.cosh_eq, Real.tanh_eq_sinh_div_cosh]
  field_simp
  ring

end EndTemperaturesOfAJouleHeated
